import Mathlib

/-!
# Oxide growth on silicon: diffusion and a first-order interface reaction

A planar oxide of thickness x grows on silicon. Oxidant diffuses through the oxide in a steady flux and is consumed at the silicon interface by a reaction of first order, with no resistance in the gas. D is the diffusivity of the oxidant in the oxide, independent of concentration, and k is the rate constant of the interface reaction. Cs is the oxidant concentration at the outer surface of the oxide, and Ci is the concentration at the silicon interface. Ns is the number of oxidant molecules built into unit volume of oxide, so the thickness grows at the rate k·Ci/Ns. The quantities x, D, k, Cs and, where it appears, Ns are positive. The premise eCi sets Ci = Cs/(1 + k·x/D).
-/

open Real

namespace OxideGrowthOnSiliconDiffusionAnd

/-- With the interface concentration Ci = Cs/(1 + k·x/D), the diffusion flux through the oxide equals the flux consumed by the interface reaction. -/
theorem diffusion_flux_eq_reaction_flux (x D k Cs Ci : ℝ) (hx : 0 < x) (hD : 0 < D) (hk : 0 < k) (hCs : 0 < Cs)
    (eCi : Ci = Cs / (1 + k * x / D)) :
    D * (Cs - Ci) / x = k * Ci := by
  subst eCi
  field_simp
  ring

/-- With the same interface concentration, the reciprocal growth rate Ns/(k·Ci) is the sum of a diffusion term 2·x/B and a reaction term 1/L. Here B = 2·D·Cs/Ns is the parabolic constant and L = k·Cs/Ns the linear constant. -/
theorem reciprocal_growth_rate_eq_parabolic_add_linear (x D k Cs Ns Ci : ℝ) (hx : 0 < x) (hD : 0 < D) (hk : 0 < k) (hCs : 0 < Cs) (hNs : 0 < Ns)
    (eCi : Ci = Cs / (1 + k * x / D)) :
    Ns / (k * Ci) = 2 * x / (2 * D * Cs / Ns) + Ns / (k * Cs) := by
  subst eCi
  field_simp
  ring

end OxideGrowthOnSiliconDiffusionAnd
